import Mathlib

/-!
# Oxygen vacancies and electrons in undoped SrTiO₃

In undoped, oxygen-deficient SrTiO₃, oxygen vacancies of charge +2e and conduction electrons of charge −e diffuse along x and drift in the internal electric field E. Both species are dilute, with chemical potentials μ⁰ + kT ln(density), where μ⁰ and the temperature T are uniform. The crystal is locally neutral, so the electron density is 2v, where v is the number density of vacancies. Dv and De are the diffusion coefficients of vacancies and electrons, g = ∂v/∂x is the density gradient, taken as positive, and q = eE/(kT) is the reduced field. The particle fluxes along +x are −Dv g + 2 Dv v q for vacancies and −2 De g − 2 De v q for electrons.
-/

open Real

namespace OxygenVacanciesAndElectronsInUndoped

/-- With the reduced field q = −(De − Dv)/(De + 2Dv) · g/v, the electron flux is twice the vacancy flux, so the electric current is zero. -/
theorem electron_flux_eq_twice_vacancy_flux (Dv De v g q : ℝ) (hDv : 0 < Dv) (hDe : 0 < De) (hv : 0 < v) (hg : 0 < g)
    (eq : q = (-(De - Dv)) / (De + 2 * Dv) * g / v) :
    2 * ((-Dv) * g + 2 * Dv * v * q) = (-2) * De * g - 2 * De * v * q := by
  subst eq
  field_simp
  ring

/-- The summed chemical potential of one vacancy and two electrons, in units of kT and at electron density 2v, has the derivative 3 with respect to ln v. -/
theorem deriv_chemical_potential_vacancy_and_two_electrons (v : ℝ) (hv : 0 < v) :
    v * deriv (fun v ↦ log v + 2 * log (2 * v)) v = 3 := by
  have hder : HasDerivAt (fun v ↦ log v + 2 * log (2 * v)) _ v :=
    ((hasDerivAt_id' _).log (by positivity)).fun_add ((((hasDerivAt_id' _).const_mul 2).log (by positivity)).const_mul 2)
  rw [hder.deriv]
  field_simp
  ring

end OxygenVacanciesAndElectronsInUndoped
